import Mathlib

/-!
# Kittel resonance of an ellipsoid and its behaviour near the threshold field

A uniformly magnetised ellipsoid has saturation magnetisation M_s and demagnetising factors N_x + N_y + N_z = 1. The static field H and the equilibrium magnetisation lie along the principal axis z; damping and crystal anisotropy are neglected. The premise is Kittel's formula for the uniform mode of angular frequency ω,

w² = (h + N_x − N_z)(h + N_y − N_z),

with both brackets positive, h = H/M_s, w = ω/(γμ₀M_s) and gyromagnetic ratio γ > 0. Define σ = (1 − 3N_z)/2, δ = |N_x − N_y|/2 and the threshold field h_c = δ − σ.

In the theorems, hh is h, ny is N_y, nz is N_z, sg is σ, dl is δ, and u is h − h_c, the reduced field above threshold. N_x appears as 1 − ny − nz.
-/

open Real

namespace KittelResonanceOfAnEllipsoidAnd

/-- For positive h, N_y and N_z, with N_x = 1 − N_y − N_z, the Kittel product (h + N_x − N_z)(h + N_y − N_z) equals (h + σ)² − ((N_x − N_y)/2)², that is, (h + σ)² − δ². -/
theorem kittel_product_eq_difference_of_squares (hh ny nz : ℝ) (hhh : 0 < hh) (hny : 0 < ny) (hnz : 0 < nz) :
    (hh + (1 - ny - nz) - nz) * (hh + ny - nz) = (hh + (1 - 3 * nz) / 2) ^ 2 - ((1 - 2 * ny - nz) / 2) ^ 2 := by
  ring

/-- For positive σ, δ and u, the squared reduced frequency (h + σ)² − δ² at the field h = u + δ − σ equals u(u + 2δ). -/
theorem squared_frequency_in_terms_of_field_above_threshold (sg dl u : ℝ) (hsg : 0 < sg) (hdl : 0 < dl) (hu : 0 < u) :
    (u + dl - sg + sg) ^ 2 - dl ^ 2 = u * (u + 2 * dl) := by
  ring

/-- For δ > 0, the factor √(1 + u/(2δ)), which multiplies the near-threshold form √(2δu) in the reduced frequency, has derivative 1/(4δ) with respect to u at u = 0. -/
theorem slope_of_correction_factor_at_threshold (dl : ℝ) (hdl : 0 < dl) :
    deriv (fun u ↦ √(1 + u / (2 * dl))) 0 = 1 / (4 * dl) := by
  have hder : HasDerivAt (fun u ↦ √(1 + u / (2 * dl))) _ 0 :=
    (((hasDerivAt_id' _).div_const (2 * dl)).const_add 1).sqrt (by positivity)
  rw [hder.deriv]
  simp
  ring

end KittelResonanceOfAnEllipsoidAnd
